import Mathlib

/-!
# Electrostatic force on a cantilever tip between two electrodes

The grounded conducting tip of a cantilever rests midway between two fixed electrodes, both at the voltage V. Each gap is treated as a parallel-plate capacitor of area A without fringing fields. In the theorems, dd is the rest width of each gap and xx is the displacement of the tip from the centre, so the gaps have the widths dd − xx and dd + xx. The total capacitance is then ε₀A[1/(dd − xx) + 1/(dd + xx)], where ε₀ is the vacuum permittivity. The force on the tip at fixed voltage is taken to be V²/2 times the derivative of this capacitance with respect to xx. The theorems leave out the constant factors: capacitance is in units of ε₀A and force in units of ε₀AV². Both derivatives are taken with respect to xx.
-/

open Real

namespace ElectrostaticForceOnACantileverTip

/-- For a positive tip displacement xx different from the rest gap dd, the derivative of half the total capacitance with respect to xx is [1/(dd − xx)² − 1/(dd + xx)²]/2. This is the electrostatic force in units of ε₀AV². -/
theorem deriv_half_total_capacitance (dd xx : ℝ) (hdd : 0 < dd) (hxx : 0 < xx) (hne : dd - xx ≠ 0) (hne1 : (dd - xx) ^ 2 ≠ 0) :
    deriv (fun xx ↦ (1 / (dd - xx) + 1 / (dd + xx)) / 2) xx = (1 / (dd - xx) ^ 2 - 1 / (dd + xx) ^ 2) / 2 := by
  have hder : HasDerivAt (fun xx ↦ (1 / (dd - xx) + 1 / (dd + xx)) / 2) _ xx :=
    (((hasDerivAt_const _ 1).fun_div ((hasDerivAt_id' _).const_sub dd) hne).fun_add ((hasDerivAt_const _ 1).fun_div ((hasDerivAt_id' _).const_add dd) (by positivity))).div_const 2
  rw [hder.deriv]
  ring

/-- At the centred position xx = 0, the electrostatic force in units of ε₀AV² has the slope 2/dd³ with respect to the tip displacement. -/
theorem electrostatic_force_slope_at_centre (dd : ℝ) (hdd : 0 < dd) (hne : (dd - 0) ^ 2 ≠ 0) (hne1 : (dd + 0) ^ 2 ≠ 0) :
    deriv (fun xx ↦ (1 / (dd - xx) ^ 2 - 1 / (dd + xx) ^ 2) / 2) 0 = 2 / dd ^ 3 := by
  have hder : HasDerivAt (fun xx ↦ (1 / (dd - xx) ^ 2 - 1 / (dd + xx) ^ 2) / 2) _ 0 :=
    (((hasDerivAt_const _ 1).fun_div (((hasDerivAt_id' _).const_sub dd).fun_pow 2) (by positivity)).fun_sub ((hasDerivAt_const _ 1).fun_div (((hasDerivAt_id' _).const_add dd).fun_pow 2) (by positivity))).div_const 2
  rw [hder.deriv]
  grind

end ElectrostaticForceOnACantileverTip
